import Mathlib

/-!
# Contact resistance of a semiconductor fin with metallized sidewalls and end face

A semiconductor fin has uniform resistivity r, cross-sectional area q and contacted perimeter p. Equipotential metal, at zero potential, covers its sidewalls over a length d and its end face. Both interfaces are ohmic: kc is the sidewalls' specific contact resistivity, rend the end-face resistance. The state is steady, the potential is uniform over each cross-section, and no current crosses the top or bottom.

The distance s is measured from the end face, where the potential is vl and the current is il, so vl = rend·il. Is is the current at s, positive toward the end face. The transfer length is lam = √(kc·q/(r·p)); the characteristic resistance r·lam/q is called zs or z; t stands for tanh(d/lam). The contact resistance is potential divided by current at the entrance, s = d. All quantities are taken positive.
-/

open Real

namespace ContactResistanceOfASemiconductorFin

/-- The potential V(s) = vl·cosh(s/lam) + zs·il·sinh(s/lam) and the current Is = il·cosh(s/lam) + (vl/zs)·sinh(s/lam) satisfy Ohm's law along the fin, dV/ds = r·Is/q. -/
theorem potential_and_current_profiles_satisfy_ohms_law (s r q p kc vl il lam zs Is : ℝ) (hs : 0 < s) (hr : 0 < r) (hq : 0 < q) (hp : 0 < p)
    (hkc : 0 < kc) (hvl : 0 < vl) (hil : 0 < il) (elam : lam = √(kc * q / (r * p)))
    (ezs : zs = r * lam / q) (eIs : Is = il * cosh (s / lam) + vl / zs * sinh (s / lam)) :
    deriv (fun s ↦ vl * cosh (s / √(kc * q / (r * p))) + r * √(kc * q / (r * p)) / q * il * sinh (s / √(kc * q / (r * p)))) s = r * Is / q := by
  subst eIs ezs elam
  have hder : HasDerivAt (fun s ↦ vl * cosh (s / √(kc * q / (r * p))) + r * √(kc * q / (r * p)) / q * il * sinh (s / √(kc * q / (r * p)))) _ s :=
    (((hasDerivAt_id' _).div_const (√(kc * q / (r * p)))).cosh.const_mul vl).fun_add (((hasDerivAt_id' _).div_const (√(kc * q / (r * p)))).sinh.const_mul (r * √(kc * q / (r * p)) / q * il))
  rw [hder.deriv]
  field_simp
  ring

/-- With vl = rend·il, the quotient of the hyperbolic potential and current profiles at the entrance s = d equals zs·(rend + zs·tanh(d/lam))/(zs + rend·tanh(d/lam)). -/
theorem contact_resistance_in_tanh_form (r q p kc il d rend lam zs : ℝ) (hr : 0 < r) (hq : 0 < q) (hp : 0 < p) (hkc : 0 < kc)
    (hil : 0 < il) (hd : 0 < d) (hrend : 0 < rend) (elam : lam = √(kc * q / (r * p)))
    (ezs : zs = r * lam / q) :
    (rend * il * cosh (d / √(kc * q / (r * p))) + r * √(kc * q / (r * p)) / q * il * sinh (d / √(kc * q / (r * p)))) / (il * cosh (d / √(kc * q / (r * p))) + rend * il / (r * √(kc * q / (r * p)) / q) * sinh (d / √(kc * q / (r * p)))) = zs * (rend + zs * tanh (d / lam)) / (zs + rend * tanh (d / lam)) := by
  subst ezs elam
  rw [Real.tanh_eq_sinh_div_cosh]
  field_simp

/-- The contact resistance z·(rend + z·t)/(z + rend·t) minus the parallel combination of the end-face resistance rend and the insulated-end resistance z/t equals z²·t/(z + rend·t). -/
theorem contact_resistance_minus_parallel_combination (rend z t : ℝ) (hrend : 0 < rend) (hz : 0 < z) (ht : 0 < t) :
    z * (rend + z * t) / (z + rend * t) - rend * z / t / (rend + z / t) = z ^ 2 * t / (z + rend * t) := by
  field_simp
  ring

end ContactResistanceOfASemiconductorFin
